import Mathlib

/-!
# Thermoelastic stresses in the shell of a coated sphere

A spherical core is bonded inside a concentric shell, as in the coated-sphere model for the thermal expansion of a two-phase composite. The shell is isotropic and linearly thermoelastic, with bulk modulus k1, shear modulus g1 and linear expansion coefficient a1. Strains are small, tension is positive, and t is the uniform temperature change from the stress-free state. At distance r from the centre, the radial displacement in the shell is taken as ur = ex·r + dx/r², with constants ex (a strain) and dx (a volume). The radial strain is epsr = d(ur)/dr, each tangential strain is epst = ur/r, and the volume strain is vol = epsr + 2·epst. The radial stress srr and tangential stress stt follow the law k1·(vol − 3·a1·t) + 2·g1·(ε − vol/3), with ε = epsr and ε = epst respectively. Both theorems assume k1, g1, a1, t, r, ex and dx positive.
-/

open Real

namespace ThermoelasticStressesInTheShellOf

/-- For the radial displacement ex·r + dx/r², the thermoelastic law gives the radial stress in the shell as 3·k1·(ex − a1·t) − 4·g1·dx/r³. -/
theorem radial_stress_in_shell (k1 g1 a1 t r ex dx epsr ur epst vol srr : ℝ) (hk1 : 0 < k1) (hg1 : 0 < g1)
    (ha1 : 0 < a1) (ht : 0 < t) (hr : 0 < r) (hex : 0 < ex) (hdx : 0 < dx)
    (eepsr : epsr = deriv (fun r ↦ ex * r + dx / r ^ 2) r) (eur : ur = ex * r + dx / r ^ 2)
    (eepst : epst = ur / r) (evol : vol = epsr + 2 * epst)
    (esrr : srr = k1 * (vol - 3 * a1 * t) + 2 * g1 * (epsr - vol / 3)) :
    srr = 3 * k1 * (ex - a1 * t) - 4 * g1 * dx / r ^ 3 := by
  subst esrr evol eepst eur eepsr
  have hder : HasDerivAt (fun r ↦ ex * r + dx / r ^ 2) _ r :=
    ((hasDerivAt_id' _).const_mul ex).fun_add ((hasDerivAt_const _ dx).fun_div ((hasDerivAt_id' _).fun_pow 2) (by positivity))
  rw [hder.deriv]
  field_simp
  ring

/-- For the radial displacement ex·r + dx/r², the thermoelastic law gives the tangential stress in the shell as 3·k1·(ex − a1·t) + 2·g1·dx/r³. -/
theorem tangential_stress_in_shell (k1 g1 a1 t r ex dx ur epst epsr vol stt : ℝ) (hk1 : 0 < k1) (hg1 : 0 < g1)
    (ha1 : 0 < a1) (ht : 0 < t) (hr : 0 < r) (hex : 0 < ex) (hdx : 0 < dx)
    (eur : ur = ex * r + dx / r ^ 2) (eepst : epst = ur / r)
    (eepsr : epsr = deriv (fun r ↦ ex * r + dx / r ^ 2) r) (evol : vol = epsr + 2 * epst)
    (estt : stt = k1 * (vol - 3 * a1 * t) + 2 * g1 * (epst - vol / 3)) :
    stt = 3 * k1 * (ex - a1 * t) + 2 * g1 * dx / r ^ 3 := by
  subst estt evol eepsr eepst eur
  have hder : HasDerivAt (fun r ↦ ex * r + dx / r ^ 2) _ r :=
    ((hasDerivAt_id' _).const_mul ex).fun_add ((hasDerivAt_const _ dx).fun_div ((hasDerivAt_id' _).fun_pow 2) (by positivity))
  rw [hder.deriv]
  field_simp
  ring

end ThermoelasticStressesInTheShellOf
